import Mathlib

/-!
# Depth balance of a sputtered mixed layer with gas supply

During depth profiling by secondary-ion mass spectrometry, a solid is eroded at constant speed u. An element enters the surface layer from the solid below and from residual gas, and leaves it by sputtering. The layer has constant thickness L, is kept uniformly mixed and is sputtered at its own composition. The concentration of the element in the solid, cb, is uniform (atoms per volume), and g is the constant number of its atoms incorporated from the gas per area and time. The eroded depth is z. The inventory, meaning the number of atoms of the element per area in the layer, is n0 at zero eroded depth and nz at depth z.
-/

open Real

namespace DepthBalanceOfASputteredMixed

/-- The inventory L·(cb + g/u)·(1 − exp(−z/L)) + n0·exp(−z/L) satisfies the balance of the mixed layer: its derivative with respect to the eroded depth z is cb + g/u − nz/L. -/
theorem inventory_satisfies_depth_balance (z L cb g u n0 nz : ℝ) (hz : 0 < z) (hL : 0 < L) (hcb : 0 < cb) (hg : 0 < g) (hu : 0 < u)
    (hn0 : 0 < n0) (enz : nz = L * (cb + g / u) * (1 - exp ((-z) / L)) + n0 * exp ((-z) / L)) :
    deriv (fun z ↦ L * (cb + g / u) * (1 - exp ((-z) / L)) + n0 * exp ((-z) / L)) z = cb + g / u - nz / L := by
  subst enz
  have hder : HasDerivAt (fun z ↦ L * (cb + g / u) * (1 - exp ((-z) / L)) + n0 * exp ((-z) / L)) _ z :=
    ((((hasDerivAt_id' _).fun_neg.div_const L).exp.const_sub 1).const_mul (L * (cb + g / u))).fun_add (((hasDerivAt_id' _).fun_neg.div_const L).exp.const_mul n0)
  rw [hder.deriv]
  field_simp
  ring

/-- At zero eroded depth, the expression for the inventory gives the initial inventory n0. -/
theorem inventory_at_zero_depth (L cb g u n0 : ℝ) (hL : 0 < L) (hcb : 0 < cb) (hg : 0 < g) (hu : 0 < u) (hn0 : 0 < n0) :
    L * (cb + g / u) * (1 - exp ((-0) / L)) + n0 * exp ((-0) / L) = n0 := by
  norm_num

end DepthBalanceOfASputteredMixed
